import Mathlib

/-!
# Orders in HCl of the silicon chloride pressures in equilibrium etching of silicon

Solid silicon, present in excess, is etched by HCl in H₂. The gas is ideal and in equilibrium with the solid. All partial pressures are divided by the standard pressure of 1 bar. Here xs is the HCl pressure and hs the H₂ pressure, both at equilibrium, after reaction. The law of mass action is taken as a premise and gives the product pressures:

Si(s) + 2 HCl ⇌ SiCl₂ + H₂: SiCl₂ pressure ka·xs²/hs
Si(s) + 3 HCl ⇌ SiHCl₃ + H₂: SiHCl₃ pressure kb·xs³/hs
Si(s) + 4 HCl ⇌ SiCl₄ + 2 H₂: SiCl₄ pressure kc·xs⁴/hs²

The equilibrium constants of these reactions are ka, kb and kc. All five quantities are positive. The order in HCl of a pressure p is xs·∂(ln p)/∂xs, taken at fixed hs and fixed equilibrium constant; log denotes the natural logarithm.
-/

open Real

namespace OrdersInHclOfTheSilicon

/-- At fixed H₂ pressure, the SiCl₂ pressure ka·xs²/hs has order 2 in the equilibrium HCl pressure xs. -/
theorem sicl2_pressure_order_in_hcl_eq_two (xs hs ka : ℝ) (hxs : 0 < xs) (hhs : 0 < hs) (hka : 0 < ka) :
    xs * deriv (fun xs ↦ log (ka * xs ^ 2 / hs)) xs = 2 := by
  have hder : HasDerivAt (fun xs ↦ log (ka * xs ^ 2 / hs)) _ xs :=
    ((((hasDerivAt_id' _).fun_pow 2).const_mul ka).div_const hs).log (by positivity)
  rw [hder.deriv]
  field_simp
  ring

/-- At fixed H₂ pressure, the SiHCl₃ pressure kb·xs³/hs has order 3 in the equilibrium HCl pressure xs. -/
theorem sihcl3_pressure_order_in_hcl_eq_three (xs hs kb : ℝ) (hxs : 0 < xs) (hhs : 0 < hs) (hkb : 0 < kb) :
    xs * deriv (fun xs ↦ log (kb * xs ^ 3 / hs)) xs = 3 := by
  have hder : HasDerivAt (fun xs ↦ log (kb * xs ^ 3 / hs)) _ xs :=
    ((((hasDerivAt_id' _).fun_pow 3).const_mul kb).div_const hs).log (by positivity)
  rw [hder.deriv]
  field_simp
  ring

/-- At fixed H₂ pressure, the SiCl₄ pressure kc·xs⁴/hs² has order 4 in the equilibrium HCl pressure xs. -/
theorem sicl4_pressure_order_in_hcl_eq_four (xs hs kc : ℝ) (hxs : 0 < xs) (hhs : 0 < hs) (hkc : 0 < kc) :
    xs * deriv (fun xs ↦ log (kc * xs ^ 4 / hs ^ 2)) xs = 4 := by
  have hder : HasDerivAt (fun xs ↦ log (kc * xs ^ 4 / hs ^ 2)) _ xs :=
    ((((hasDerivAt_id' _).fun_pow 4).const_mul kc).div_const (hs ^ 2)).log (by positivity)
  rw [hder.deriv]
  field_simp
  ring

end OrdersInHclOfTheSilicon
